import Mathlib

/-!
# Spin composition of a primitive or Néel determinant: algebraic steps

A Slater determinant has Nn singly occupied orthonormal orbitals, each with spin up or down along one axis; other orbitals are doubly occupied or empty. Spin is in units of ħ; M is the spin projection and Ss a total spin quantum number. The weights w of successive total spins satisfy w(Ss+1)/w(Ss) = (2Ss+3)(Nn/2−Ss)/[(2Ss+1)(Nn/2+Ss+2)] for |M| ≤ Ss ≤ Nn/2−1. The squared total spin is Ŝ² = 3Nn/4 + Σ(T−1/2), summed over pairs of open orbitals, where T interchanges the pair's spins.

In the identities for the mean and variance of Ŝ², x and y count the up and down open-shell spins, so Nn = x+y and M = (x−y)/2. In the Néel energy identity, x and y are instead the spins of two antiparallel high-spin sites A and B coupled by H = J Ŝ_A·Ŝ_B. All variables are assumed positive.
-/

open Real

namespace SpinCompositionOfAPrimitiveOr

/-- In the expression for the weight ratio w(Ss+1)/w(Ss), the numerator minus the denominator equals Nn + 2 − 4(Ss+1)². -/
theorem weight_ratio_numerator_minus_denominator (Nn Ss : ℝ) (hNn : 0 < Nn) (hSs : 0 < Ss) :
    (2 * Ss + 3) * (Nn / 2 - Ss) - (2 * Ss + 1) * (Nn / 2 + Ss + 2) = Nn + 2 - 4 * (Ss + 1) ^ 2 := by
  ring

/-- The constant term of Ŝ², namely 3Nn/4 less 1/2 for each of the Nn(Nn−1)/2 pairs of open orbitals, equals Nn − Nn²/4. -/
theorem spin_squared_constant_term (Nn : ℝ) (hNn : 0 < Nn) :
    3 * Nn / 4 - Nn * (Nn - 1) / 4 = Nn - Nn ^ 2 / 4 := by
  ring

/-- For x up spins and y down spins, the constant term (x+y) − (x+y)²/4 of Ŝ² plus the number of parallel pairs, x(x−1)/2 + y(y−1)/2, equals M² + (x+y)/2, where M = (x−y)/2. -/
theorem constant_term_plus_parallel_pairs (x y : ℝ) (hx : 0 < x) (hy : 0 < y) :
    x + y - (x + y) ^ 2 / 4 + x * (x - 1) / 2 + y * (y - 1) / 2 = ((x - y) / 2) ^ 2 + (x + y) / 2 := by
  ring

/-- For x up spins and y down spins, with M = (x−y)/2, the expression (x+y)²/4 − M² for the variance of Ŝ² equals the number xy of antiparallel pairs. -/
theorem variance_expression_eq_antiparallel_pairs (x y : ℝ) (hx : 0 < x) (hy : 0 < y) :
    (x + y) ^ 2 / 4 - ((x - y) / 2) ^ 2 = x * y := by
  ring

/-- For site spins x and y, the expression [⟨Ŝ²⟩ − x(x+1) − y(y+1)]/2 for the mean energy of the Néel determinant in units of J equals −xy when ⟨Ŝ²⟩ = (x−y)² + x + y is inserted. -/
theorem neel_energy_expression_eq_neg_site_spin_product (x y : ℝ) (hx : 0 < x) (hy : 0 < y) :
    ((x - y) ^ 2 + x + y - x * (x + 1) - y * (y + 1)) / 2 = (-x) * y := by
  ring

end SpinCompositionOfAPrimitiveOr
